import Mathlib

/-!
# Steady hydrogen coverage and growth rate in silicon growth from disilane

Silicon grows on Si(100) from disilane. Surface sites are vacant or hold one H atom, with random occupation. Molecules adsorb irreversibly on two vacant sites, at the rate ka·(1 − θ)² per site, where θ is the fraction of sites occupied by H. Their fragments decompose at once, and each molecule delivers m Si atoms to the crystal and nu H atoms to the surface. Hydrogen desorbs at the rate kd·θ per site and does not readsorb. Growth creates as many sites as it buries.

The ratio x stands for nu·ka/kd. The steady coverage is thx = (sx − 1)/(sx + 1) with sx = √(1 + 4x). Written with the rate constants, the same root and coverage are sk and thk. Gk = m·kd·thk/nu is the steady growth rate in Si atoms per site and unit time, and lam is a positive factor applied to both rate constants.
-/

open Real

namespace SteadyHydrogenCoverageAndGrowthRate

/-- The coverage θ = (s − 1)/(s + 1), with s = √(1 + 4x), satisfies the steady-state hydrogen balance x(1 − θ)² = θ. -/
theorem coverage_satisfies_steady_hydrogen_balance (x sx thx : ℝ) (hx : 0 < x) (esx : sx = √(1 + 4 * x)) (ethx : thx = (sx - 1) / (sx + 1)) :
    x * (1 - thx) ^ 2 = thx := by
  subst ethx esx
  grind

/-- The expression (2x + 1 − s)/(2x) for the steady hydrogen coverage equals the compact form (s − 1)/(s + 1), where s = √(1 + 4x). -/
theorem coverage_quadratic_root_eq_compact_form (x sx thx : ℝ) (hx : 0 < x) (esx : sx = √(1 + 4 * x)) (ethx : thx = (sx - 1) / (sx + 1)) :
    (2 * x + 1 - sx) / (2 * x) = thx := by
  subst ethx esx
  grind

/-- Multiplying the adsorption and desorption rate constants by the same positive factor multiplies the steady growth rate by that factor. -/
theorem growth_rate_scales_with_common_rate_factor (ka kd nu m lam sk thk Gk : ℝ) (hka : 0 < ka) (hkd : 0 < kd) (hnu : 0 < nu) (hm : 0 < m)
    (hlam : 0 < lam) (esk : sk = √(1 + 4 * nu * ka / kd)) (ethk : thk = (sk - 1) / (sk + 1))
    (eGk : Gk = m * kd * thk / nu) :
    m * (lam * kd) * ((√(1 + 4 * nu * (lam * ka) / (lam * kd)) - 1) / (√(1 + 4 * nu * (lam * ka) / (lam * kd)) + 1)) / nu = lam * Gk := by
  subst eGk ethk esk
  field_simp

end SteadyHydrogenCoverageAndGrowthRate
